import Mathlib

/-!
# Generic cubic equation of state: Helmholtz energy and the Redlich–Kwong cubic

A pure fluid obeys the equation of state P = RT/(V − b) − a/((V + ee·b)(V + ss·b)), with molar volume V, constants b, ee and ss, and a depending on temperature T only. The symbol q stands for a/(bRT), and x = b/V is the reduced density. Zgen is the compressibility factor PV/(RT) of this fluid as a function of x.

The Redlich–Kwong equation is the case ee = 0, ss = 1. For it, the compressibility factor PV/(RT) is called Z, and B stands for bP/(RT).
-/

open Real

namespace GenericCubicEquationOfStateHelmholtz

/-- The derivative of the reduced residual Helmholtz energy −ln(1 − x) − q ln((1 + ss·x)/(1 + ee·x))/(ss − ee) with respect to the reduced density x, at constant q, is (Zgen − 1)/x. -/
theorem deriv_residual_helmholtz_eq_compressibility_sub_one_div_density (x q ee ss Zgen : ℝ) (hx : 0 < x) (hq : 0 < q) (hee : 0 < ee) (hss : 0 < ss)
    (hne : 1 - x ≠ 0) (hne1 : ss - ee ≠ 0)
    (eZgen : Zgen = 1 / (1 - x) - q * x / ((1 + ee * x) * (1 + ss * x))) :
    deriv (fun x ↦ (-log (1 - x)) - q * log ((1 + ss * x) / (1 + ee * x)) / (ss - ee)) x = (Zgen - 1) / x := by
  subst eZgen
  have hder : HasDerivAt (fun x ↦ (-log (1 - x)) - q * log ((1 + ss * x) / (1 + ee * x)) / (ss - ee)) _ x :=
    (((hasDerivAt_id' _).const_sub 1).log hne).fun_neg.fun_sub (((((((hasDerivAt_id' _).const_mul ss).const_add 1).fun_div (((hasDerivAt_id' _).const_mul ee).const_add 1) (by positivity)).log (by positivity)).const_mul q).div_const (ss - ee))
  rw [hder.deriv]
  field_simp
  ring

/-- Multiplying 1 − 1/(Z − B) + qB/(Z(Z + B)), the difference of the two sides of the Redlich–Kwong equation divided by P, by (Z − B)Z(Z + B) gives the cubic polynomial Z³ − Z² + (qB − B − B²)Z − qB². -/
theorem redlich_kwong_clear_denominators (q Z B : ℝ) (hq : 0 < q) (hZ : 0 < Z) (hB : 0 < B) (hne : Z - B ≠ 0) :
    (Z - B) * Z * (Z + B) * (1 - 1 / (Z - B) + q * B / (Z * (Z + B))) = Z ^ 3 - Z ^ 2 + (q * B - B - B ^ 2) * Z - q * B ^ 2 := by
  field_simp
  ring

/-- The Redlich–Kwong cubic polynomial in Z equals the grouped form (Z − B)Z(Z + B) − Z(Z + B) + qB(Z − B). -/
theorem redlich_kwong_cubic_eq_grouped_form (q Z B : ℝ) (hq : 0 < q) (hZ : 0 < Z) (hB : 0 < B) :
    (Z - B) * Z * (Z + B) - Z * (Z + B) + q * B * (Z - B) = Z ^ 3 - Z ^ 2 + (q * B - B - B ^ 2) * Z - q * B ^ 2 := by
  ring

end GenericCubicEquationOfStateHelmholtz
